import Mathlib

/-!
# Energy and distance identities for three donors around one acceptor

Three phosphorus donors near one boron acceptor in silicon are supposed ionised, as a trial configuration for asking whether one acceptor can hold that many. The acceptor is a point charge −e, each ionised donor is a point charge +e, and a neutral donor has no field. The host is a uniform dielectric of constant κ, and the fields of other acceptors and their donors are left out.

The distances of donors 1, 2 and 3 from the acceptor are r1, r2 and r3, and d12, d13 and d23 are the separations between donors. The Coulomb factor is w = e²/(4πε₀κ), and f is the Fermi level measured upwards from the electron level of an isolated donor. The inverse separations are p = 1/d23, q = 1/d13 and s = 1/d12. Donors 1, 2 and 3 are given the weights q + s, p + s and p + q.
-/

open Real

namespace EnergyAndDistanceIdentitiesForThree

/-- Moving an electron from donor 3 to the Fermi level, with donors 1 and 2 already ionised, changes the energy by f minus the electron level of donor 3. That level is w(1/r3 − 1/d13 − 1/d23). -/
theorem third_donor_ionisation_energy (r1 r2 r3 d12 d13 d23 w f : ℝ) (hr1 : 0 < r1) (hr2 : 0 < r2) (hr3 : 0 < r3)
    (hd12 : 0 < d12) (hd13 : 0 < d13) (hd23 : 0 < d23) (hw : 0 < w) (hf : 0 < f) :
    3 * f - w * (1 / r1 + 1 / r2 + 1 / r3) + w * (1 / d12 + 1 / d13 + 1 / d23) - (2 * f - w * (1 / r1 + 1 / r2) + w / d12) = f - w * (1 / r3 - 1 / d13 - 1 / d23) := by
  ring

/-- The squared separations of the three donor pairs, each multiplied by the weights of its two donors, add up to 3 plus the six ratios of one inverse separation to another, plus qs/p², ps/q² and pq/s². -/
theorem weighted_squared_separations_expansion (p q s : ℝ) (hp : 0 < p) (hq : 0 < q) (hs : 0 < s) :
    (p + s) * (p + q) / p ^ 2 + (q + s) * (p + q) / q ^ 2 + (q + s) * (p + s) / s ^ 2 = 3 + (q + s) / p + (p + s) / q + (p + q) / s + q * s / p ^ 2 + p * s / q ^ 2 + p * q / s ^ 2 := by
  field_simp
  ring

/-- The total weight of the three donors times the sum of their reciprocal weights equals 6 plus twice the sum of p/(q + s), q/(p + s) and s/(p + q). -/
theorem total_weight_times_sum_of_reciprocal_weights (p q s : ℝ) (hp : 0 < p) (hq : 0 < q) (hs : 0 < s) :
    2 * (p + q + s) * (1 / (q + s) + 1 / (p + s) + 1 / (p + q)) = 6 + 2 * (p / (q + s) + q / (p + s) + s / (p + q)) := by
  field_simp
  ring

/-- For the inverse separations of the three donors, a quarter of the sum of p/q and p/s, minus p/(q + s), equals p(q − s)² divided by 4qs(q + s). -/
theorem inverse_separation_ratio_difference (p q s : ℝ) (hp : 0 < p) (hq : 0 < q) (hs : 0 < s) :
    (p / q + p / s) / 4 - p / (q + s) = p * (q - s) ^ 2 / (4 * q * s * (q + s)) := by
  field_simp
  ring

end EnergyAndDistanceIdentitiesForThree
